import Mathlib

/-!
# Surface lifetime of excess carriers in a wafer: Green's function boundary condition and limiting forms

Excess carriers in a wafer of full thickness Ws diffuse with diffusivity Ds and recombine in the bulk and at both faces, each with surface recombination velocity Ss. These three constants are positive. The symbol b is the dimensionless ratio β = Ss·Ws/(2Ds), and x is the distance from the midplane in units of Ws/2.

Even decay modes obey −u″ = k²u with u′(0) = 0 and u′(1) + βu(1) = 0. The static Green's function of this problem, with source at η, is 1 + 1/β − max(x, η). The surface lifetime is t_D/k₁², where t_D = Ws²/(4Ds) and k₁ is the smallest positive root of k tan k = β. The approximations 1/k₁² ≈ 1/β + 1/3 + β/45 for small β and 1/k₁² ≈ (4/π²)(1 + 1/β)² for large β are taken as given.
-/

open Real

namespace SurfaceLifetimeOfExcessCarriersIn

/-- For b > 0, the branch g(x) = 1 + 1/b − x of the Green's function between the source and the face satisfies the surface recombination condition g′(1) + b·g(1) = 0. -/
theorem green_function_branch_satisfies_surface_condition (b : ℝ) (hb : 0 < b) :
    deriv (fun x ↦ 1 + 1 / b - x) 1 + b * (1 + 1 / b - 1) = 0 := by
  have hder : HasDerivAt (fun x ↦ 1 + 1 / b - x) _ 1 :=
    (hasDerivAt_id' _).const_sub (1 + 1 / b)
  rw [hder.deriv]
  field_simp
  ring

/-- The small-β approximation to the surface lifetime, t_D(1/β + 1/3 + β/45), equals Ws/(2Ss) + Ws²/(12Ds) + Ss·Ws³/(360Ds²). -/
theorem surface_limited_expansion_in_wafer_parameters (Ws Ds Ss : ℝ) (hWs : 0 < Ws) (hDs : 0 < Ds) (hSs : 0 < Ss) :
    Ws ^ 2 / (4 * Ds) * (2 * Ds / (Ss * Ws) + 1 / 3 + Ss * Ws / (2 * Ds) / 45) = Ws / (2 * Ss) + Ws ^ 2 / (12 * Ds) + Ss * Ws ^ 3 / (360 * Ds ^ 2) := by
  field_simp
  ring

/-- The large-β approximation to the surface lifetime, t_D(4/π²)(1 + 1/β)², equals (Ws + 2Ds/Ss)²/(π²Ds). This is the expression Ws²/(π²Ds) with the thickness enlarged by 2Ds/Ss. -/
theorem diffusion_limited_form_as_enlarged_thickness (Ws Ds Ss : ℝ) (hWs : 0 < Ws) (hDs : 0 < Ds) (hSs : 0 < Ss) :
    Ws ^ 2 / (4 * Ds) * 4 / π ^ 2 * (1 + 2 * Ds / (Ss * Ws)) ^ 2 = (Ws + 2 * Ds / Ss) ^ 2 / (π ^ 2 * Ds) := by
  field_simp

end SurfaceLifetimeOfExcessCarriersIn
